import Mathlib

/-!
# Spacing of two coupled levels: steps toward the Wigner law

Two coupled levels are the eigenvalues of a real symmetric 2×2 random matrix H, with spacing S > 0.

In the first model, the elements are independent zero-mean Gaussians with variance sig² off the diagonal and 2·sig² on it. The resulting spacing density p(S) = S/(4·sig²)·exp(−S²/(8·sig²)) and mean ⟨S⟩ = sig·√(2π) are taken as given. PW is the Wigner density at s = S/⟨S⟩.

In the second, a step τ of an auxiliary time sends H to (1 − gam·τ)H + V, with restoring rate gam > 0. The independent random increments V have uncorrelated zero-mean elements with variance Dd·τ off the diagonal and 2·Dd·τ on it. The spacing is taken to diffuse with mean change drift·τ, where drift = 2·Dd/S − gam·S, and mean square change 4·Dd·τ (diffusion coefficient 2·Dd). scaleD is the scale density in Feller's boundary test at S = 0.
-/

open Real

namespace SpacingOfTwoCoupledLevelsSteps

/-- Expressed in units of the mean spacing ⟨S⟩ = sig·√(2π), the spacing density of the Gaussian model is the Wigner density: ⟨S⟩·p(⟨S⟩·s) = (πs/2)·exp(−πs²/4), independent of sig. -/
theorem rescaled_gaussian_spacing_density_eq_wigner (s sig PW : ℝ) (hs : 0 < s) (hsig : 0 < sig)
    (ePW : PW = π * s / 2 * exp ((-π) * s ^ 2 / 4)) :
    sig * √(2 * π) * (sig * √(2 * π) * s / (4 * sig ^ 2) * exp ((-(sig * √(2 * π) * s) ^ 2) / (8 * sig ^ 2))) = PW := by
  subst ePW
  field_simp
  rw [Real.sq_sqrt (by positivity)]
  ring

/-- For S > 0, the logarithmic derivative with respect to S of the scale density exp(gam·S²/(4·Dd))/S equals −drift/(2·Dd), minus the drift divided by the diffusion coefficient. -/
theorem scale_density_log_derivative (S Dd gam drift scaleD : ℝ) (hS : 0 < S) (hDd : 0 < Dd) (hgam : 0 < gam)
    (edrift : drift = 2 * Dd / S - gam * S)
    (escaleD : scaleD = exp (gam * S ^ 2 / (4 * Dd)) / S) :
    deriv (fun S ↦ exp (gam * S ^ 2 / (4 * Dd)) / S) S / scaleD = (-drift) / (2 * Dd) := by
  subst escaleD edrift
  have hder : HasDerivAt (fun S ↦ exp (gam * S ^ 2 / (4 * Dd)) / S) _ S :=
    ((((hasDerivAt_id' _).fun_pow 2).const_mul gam).div_const (4 * Dd)).exp.fun_div (hasDerivAt_id' _) (by positivity)
  rw [hder.deriv]
  field_simp
  ring

/-- With drift = 2·Dd/S − gam·S, the expression 2·S·drift + 4·Dd for the mean rate of change of S² at spacing S equals 8·Dd − 2·gam·S². -/
theorem mean_rate_of_change_of_squared_spacing (S Dd gam drift : ℝ) (hS : 0 < S) (hDd : 0 < Dd) (hgam : 0 < gam)
    (edrift : drift = 2 * Dd / S - gam * S) :
    2 * S * drift + 4 * Dd = 8 * Dd - 2 * gam * S ^ 2 := by
  subst edrift
  field_simp
  ring

end SpacingOfTwoCoupledLevelsSteps
